import Mathlib

/-!
# Sensitivity of the dislocation outer cut-off to X-ray peak readings

The 111 and 222 diffraction peaks of a nickel film containing screw dislocations have Fourier coefficients A₁(L) and A₂(L), where L is the column length along the film normal. Size and strain broadening are taken as independent and the column strain as Gaussian with zero mean. In the logarithmic strain law used here, y = ln(A₁/A₂)/L² equals P·ln(Rₑ/L), where P is a constant proportional to the dislocation density and Rₑ is the outer cut-off, the length at which the extrapolated line reaches y = 0.

Two column lengths, La < Lb, determine the line. ya and yb are the values of y at La and Lb, and lam is ln(Lb/La). Then P = (ya − yb)/lam, and ya·lam/(ya − yb) is ln(Rₑ/La).
-/

open Real

namespace SensitivityOfTheDislocationOuterCut

/-- With yb and lam held fixed, the derivative of ln(Rₑ/La) = ya·lam/(ya − yb) with respect to ya is −yb·lam/(ya − yb)². -/
theorem deriv_log_cutoff_wrt_y_at_shorter_length (ya yb lam : ℝ) (hya : 0 < ya) (hyb : 0 < yb) (hlam : 0 < lam) (hne : ya - yb ≠ 0)
    (hne1 : (ya - yb) ^ 2 ≠ 0) :
    deriv (fun ya ↦ ya * lam / (ya - yb)) ya = (-yb) * lam / (ya - yb) ^ 2 := by
  have hder : HasDerivAt (fun ya ↦ ya * lam / (ya - yb)) _ ya :=
    ((hasDerivAt_id' _).mul_const lam).fun_div ((hasDerivAt_id' _).sub_const yb) hne
  rw [hder.deriv]
  ring

/-- With ya and lam held fixed, the derivative of ln(Rₑ/La) = ya·lam/(ya − yb) with respect to yb is ya·lam/(ya − yb)². -/
theorem deriv_log_cutoff_wrt_y_at_longer_length (ya yb lam : ℝ) (hya : 0 < ya) (hyb : 0 < yb) (hlam : 0 < lam) (hne : ya - yb ≠ 0)
    (hne1 : (ya - yb) ^ 2 ≠ 0) :
    deriv (fun yb ↦ ya * lam / (ya - yb)) yb = ya * lam / (ya - yb) ^ 2 := by
  have hder : HasDerivAt (fun yb ↦ ya * lam / (ya - yb)) _ yb :=
    (hasDerivAt_const _ (ya * lam)).fun_div ((hasDerivAt_id' _).const_sub ya) hne
  rw [hder.deriv]
  ring

end SensitivityOfTheDislocationOuterCut
